import Mathlib

/-!
# Coverage and apparent order in dissociative adsorption

Formic acid vapour removes a nickel oxide film at a fixed temperature. In the mechanism considered here, the acid adsorbs dissociatively and in equilibrium, driven by the total vapour pressure p > 0. Each adsorption event places two fragments on two like sites, and the fragments do not interact. The adsorption equilibrium constant is b > 0, and th is the coverage of each of the two fragments, as a fraction of all sites, so that 1 − 2·th is the fraction of free sites. The removal rate is taken as proportional to the coverage of one fragment. Its apparent order in the total pressure is then the derivative of the natural logarithm of this coverage with respect to ln p, written as p times the derivative with respect to p.
-/

open Real

namespace CoverageAndApparentOrderInDissociative

/-- The fragment coverage θ = √(bp)/(1 + 2√(bp)) satisfies the dissociative adsorption equilibrium θ² = bp(1 − 2θ)². -/
theorem coverage_satisfies_adsorption_equilibrium (p b th : ℝ) (hp : 0 < p) (hb : 0 < b) (eth : th = √(b * p) / (1 + 2 * √(b * p))) :
    th ^ 2 = b * p * (1 - 2 * th) ^ 2 := by
  subst eth
  field_simp
  rw [Real.sq_sqrt (by positivity)]
  ring

/-- For the fragment coverage √(bp)/(1 + 2√(bp)), the apparent order in the total pressure is 1/(2(1 + 2√(bp))). -/
theorem apparent_order_of_fragment_coverage (p b : ℝ) (hp : 0 < p) (hb : 0 < b) :
    p * deriv (fun p ↦ log (√(b * p) / (1 + 2 * √(b * p)))) p = 1 / (2 * (1 + 2 * √(b * p))) := by
  have hder : HasDerivAt (fun p ↦ log (√(b * p) / (1 + 2 * √(b * p)))) _ p :=
    ((((hasDerivAt_id' _).const_mul b).sqrt (by positivity)).fun_div (((((hasDerivAt_id' _).const_mul b).sqrt (by positivity)).const_mul 2).const_add 1) (by positivity)).log (by positivity)
  rw [hder.deriv]
  field_simp
  rw [Real.sq_sqrt (by positivity)]
  ring

end CoverageAndApparentOrderInDissociative
